import Mathlib

/-!
# Landau ferroelectric film: the cubic at the coercive field and the voltage across a gate stack

A ferroelectric film has uniform polarisation P along its normal. Its stationary states in the field Ef obey Ef = −AP + bP³, with A, b > 0. With the reduced polarisation x = P/√(A/b), the field in units of A√(A/b) is x³ − x. The positively polarised branch loses stability at the reduced field −2/(3√3), whose magnitude is the reduced coercive field.

In a gate stack, the film, of thickness ts, is in series with a linear dielectric layer of thickness ss and relative permittivity k; ep is the vacuum permittivity. The outer boundaries are equipotentials and the interface carries no free charge. The displacement ep·Ef + P is therefore continuous, and the field in the dielectric is (ep·Ef + P)/(ep·k). The stack voltage is the sum of the two voltage drops. All variables in the theorems are taken positive.
-/

open Real

namespace LandauFerroelectricFilmTheCubicAt

/-- For positive reduced polarisation x, the cubic x³ − x + 2/(3√3), whose zeros are the stationary states at the opposing coercive field, equals (x − 1/√3)²(x + 2/√3). -/
theorem cubic_factorises_at_coercive_field (x : ℝ) (hx : 0 < x) :
    x ^ 3 - x + 2 / (3 * √3) = (x - 1 / √3) ^ 2 * (x + 2 / √3) := by
  grind

/-- The voltage drops across the ferroelectric film and the dielectric layer add up to the film's field Ef times the effective thickness ts + ss/k, plus the polarisation term ss·P/(k·ep). -/
theorem stack_voltage_in_terms_of_film_field_and_polarisation (P Ef k ep ss ts : ℝ) (hP : 0 < P) (hEf : 0 < Ef) (hk : 0 < k) (hep : 0 < ep)
    (hss : 0 < ss) (hts : 0 < ts) :
    ts * Ef + ss * (ep * Ef + P) / (ep * k) = (ts + ss / k) * Ef + ss * P / (k * ep) := by
  field_simp
  ring

end LandauFerroelectricFilmTheCubicAt
